import Mathlib

/-!
# Electron counts in Bohr shells and the cubic for the statistical atom

N nonrelativistic electrons without mutual repulsion are bound to a fixed point nucleus of charge Z (atomic units). Bohr shell n holds 2n² electrons and contributes the energy −Z², so K closed shells hold N = K(K+1)(2K+1)/3 electrons and have the energy −KZ². Filling phase space continuously instead gives the energy −Z²·nu, where nu = (3N/2)^(1/3).

The two energies are compared through the cubic g(t) = t³ − t/4. For closed shells, y = K + 1/2 is the exact root of g(t) = nu³, and w = nu + 1/(12·nu) is an approximate root. For an open shell, th is the filled fraction of shell K+1, which adds 2·th·(K+1)² electrons, and s = K + th + 1/2, so that the energy is −Z²(s − 1/2). The theorems are algebraic identities of this comparison, stated for positive real variables.
-/

open Real

namespace ElectronCountsInBohrShellsAnd

/-- Three halves of the closed-shell electron number K(K+1)(2K+1)/3 equals (K + 1/2)³ − (K + 1/2)/4. -/
theorem closed_shell_count_as_cubic (K : ℝ) (hK : 0 < K) :
    3 / 2 * K * (K + 1) * (2 * K + 1) / 3 = (K + 1 / 2) ^ 3 - (K + 1 / 2) / 4 := by
  ring

/-- At the approximate root nu + 1/(12·nu), the cubic g(t) = t³ − t/4 takes the value nu³ + 1/(12·nu)³. -/
theorem cubic_at_approximate_root (nu : ℝ) (hnu : 0 < nu) :
    (nu + 1 / (12 * nu)) ^ 3 - (nu + 1 / (12 * nu)) / 4 = nu ^ 3 + 1 / (12 * nu) ^ 3 := by
  field_simp
  ring

/-- The difference g(w) − g(y) of two values of the cubic factors as (w − y)(w² + wy + y² − 1/4). -/
theorem cubic_difference_factorization (y w : ℝ) (hy : 0 < y) (hw : 0 < w) :
    w ^ 3 - w / 4 - (y ^ 3 - y / 4) = (w - y) * (w ^ 2 + w * y + y ^ 2 - 1 / 4) := by
  ring

/-- For K closed shells and a fraction th of the next shell, three halves of the electron number equals (K + 1/2)³ − (K + 1/2)/4 + 3·th·(K+1)². -/
theorem open_shell_count_as_cubic_plus_partial_shell (th K : ℝ) (hth : 0 < th) (hK : 0 < K) :
    3 / 2 * (K * (K + 1) * (2 * K + 1) / 3 + 2 * th * (K + 1) ^ 2) = (K + 1 / 2) ^ 3 - (K + 1 / 2) / 4 + 3 * th * (K + 1) ^ 2 := by
  ring

/-- The open-shell expression for 3N/2, written with K + 1/2 = s − th, equals s³ − [1/4 − 3·th·(1 − th)]·s + th·(1 − th)(1 − 2·th), a cubic in s with no quadratic term. -/
theorem open_shell_cubic_has_no_quadratic_term (s th : ℝ) (hs : 0 < s) (hth : 0 < th) :
    (s - th) ^ 3 - (s - th) / 4 + 3 * th * (s - th + 1 / 2) ^ 2 = s ^ 3 - (1 / 4 - 3 * th * (1 - th)) * s + th * (1 - th) * (1 - 2 * th) := by
  ring

end ElectronCountsInBohrShellsAnd
